import Mathlib

/-!
# Polarisation numerators of the second-order valence energy in a model of thallium 6p

A model of thallium has one 6p electron outside a closed 6s² core, with degenerate 6d levels and j-independent radial Coulomb integrals. In second order, the valence electron and a core electron scatter into a 6p6d pair. The symbol xA is the dipole radial integral R₁(psdp) (p→d, s→p), and xB is the quadrupole radial integral R₂(pspd) (p→p, s→d); both are assumed positive.

For valence orbital 6p₁/₂ the polarisation energy is −n1/W − n3/(W+δ), where W is the 6d–6s orbital energy difference and δ the 6p spin–orbit splitting. The numerators n1 = 4xA²/27 and n3 = 8xA²/27 + 4xB²/25 − 4xA·xB/15 belong to final pairs containing 6p₁/₂ and 6p₃/₂, respectively. The direct contributions (squares) and exchange contributions (products xA·xB) come from angular-momentum reduction in jj coupling and are taken as given; the theorems are algebraic identities among them.
-/

open Real

namespace PolarisationNumeratorsOfTheSecondOrder

/-- For valence orbital 6p₁/₂ and final pairs containing 6p₃/₂, the three direct parts 8xA²/27, 8xB²/125 and 12xB²/125 and the two exchange parts, each −2xA·xB/15, add up to n3. -/
theorem direct_and_exchange_parts_sum_to_n3 (xA xB n3 : ℝ) (hxA : 0 < xA) (hxB : 0 < xB)
    (en3 : n3 = 8 * xA ^ 2 / 27 + 4 * xB ^ 2 / 25 - 4 * xA * xB / 15) :
    8 * xA ^ 2 / 27 + 8 * xB ^ 2 / 125 + 12 * xB ^ 2 / 125 - 2 * (2 * xA * xB / 15) = n3 := by
  subst en3
  ring

/-- The polarisation numerator n3 equals 5xA²/27 + (4/25)(xB − 5xA/6)², a sum of two squares with positive coefficients. -/
theorem n3_as_sum_of_squares (xA xB n3 : ℝ) (hxA : 0 < xA) (hxB : 0 < xB)
    (en3 : n3 = 8 * xA ^ 2 / 27 + 4 * xB ^ 2 / 25 - 4 * xA * xB / 15) :
    n3 = 5 * xA ^ 2 / 27 + 4 * (xB - 5 * xA / 6) ^ 2 / 25 := by
  subst en3
  ring

/-- For valence orbital 6p₃/₂, the numerator of the final pairs containing 6p₁/₂, given as 4xA²/27 + 2xB²/25 − 2xA·xB/15, equals n3/2. -/
theorem p_three_halves_to_p_half_numerator_eq_half_n3 (xA xB n3 : ℝ) (hxA : 0 < xA) (hxB : 0 < xB)
    (en3 : n3 = 8 * xA ^ 2 / 27 + 4 * xB ^ 2 / 25 - 4 * xA * xB / 15) :
    4 * xA ^ 2 / 27 + 2 * xB ^ 2 / 25 - 2 * xA * xB / 15 = n3 / 2 := by
  subst en3
  ring

/-- For valence orbital 6p₃/₂, the numerator of the final pairs containing 6p₃/₂, given as 8xA²/27 + 2xB²/25 − 2xA·xB/15, equals n1 + n3/2. -/
theorem p_three_halves_to_p_three_halves_numerator_eq_n1_add_half_n3 (xA xB n1 n3 : ℝ) (hxA : 0 < xA) (hxB : 0 < xB) (en1 : n1 = 4 * xA ^ 2 / 27)
    (en3 : n3 = 8 * xA ^ 2 / 27 + 4 * xB ^ 2 / 25 - 4 * xA * xB / 15) :
    8 * xA ^ 2 / 27 + 2 * xB ^ 2 / 25 - 2 * xA * xB / 15 = n1 + n3 / 2 := by
  subst en3 en1
  ring

end PolarisationNumeratorsOfTheSecondOrder
